import Mathlib

/-!
# Charge variance of silanol sites on a SiO₂ gate surface

The SiO₂ gate surface of an ion-sensitive transistor carries silanol groups that exchange protons with an aqueous electrolyte. The sites are identical and independent, and each is SiOH₂⁺, SiOH or SiO⁻, with charge number +1, 0 or −1. No other ion binds to them. The variance of this charge number, multiplied by ln 10 and by the number of sites per area, is the intrinsic proton buffer capacity of the surface.

The symbol su is the ratio of the fraction of sites in the form SiOH₂⁺ to the fraction in the form SiOH, and sv is the ratio of the fraction in the form SiO⁻ to the fraction in the form SiOH. The symbol ss is the common value of these two ratios when the mean site charge is zero. All three are positive.
-/

open Real

namespace ChargeVarianceOfSilanolSitesOn

/-- The variance of the charge number of a site, written as the mean square minus the square of the mean, equals (su + sv + 4·su·sv)/(1 + su + sv)². -/
theorem site_charge_variance_eq (su sv : ℝ) (hsu : 0 < su) (hsv : 0 < sv) :
    (su + sv) / (1 + su + sv) - ((su - sv) / (1 + su + sv)) ^ 2 = (su + sv + 4 * su * sv) / (1 + su + sv) ^ 2 := by
  field_simp
  ring

/-- At zero mean site charge, where both ratios equal ss, the variance expression (2·ss + 4·ss²)/(1 + 2·ss)² simplifies to 2·ss/(1 + 2·ss). -/
theorem site_charge_variance_at_zero_mean_charge (ss : ℝ) (hss : 0 < ss) :
    (2 * ss + 4 * ss ^ 2) / (1 + 2 * ss) ^ 2 = 2 * ss / (1 + 2 * ss) := by
  field_simp
  ring

end ChargeVarianceOfSilanolSitesOn
